import Mathlib

/-!
# Path dependence of energy decomposition terms: reference fragments and order of relaxation

The terms of a complex's formation energy depend on the path. The interaction energy is the complex's energy Efin minus the reference fragments' energies at their geometries in the complex: EAn, EBn for neutral A, B, or EAp, EBm for A⁺, B⁻.

The orbital term comes from relaxing parameters x, y, which vanish in the frozen state. The energy measured from that state is assumed quadratic, with gradient g and positive definite Hessian H. With scaled parameters u = x√H_xx, v = y√H_yy, scaled gradients a = g_x/√H_xx, b = g_y/√H_yy and coupling r = H_xy/√(H_xx·H_yy), it is Wq = au + bv + u²/2 + ruv + v²/2. The theorems take r > 0. Relaxing u alone yields −a²/2, and v alone −b²/2. Wmin is the energy at (u1, v1), the joint minimum for r² < 1.
-/

open Real

namespace PathDependenceOfEnergyDecompositionTerms

/-- Replacing the neutral reference fragments A and B by A⁺ and B⁻, at the same energy of the complex, changes the interaction energy by −(IP − EA). Here IP = EAp − EAn is the vertical ionisation energy of A and EA = EBn − EBm is the vertical electron affinity of B. -/
theorem interaction_energy_shift_for_ionic_reference (Efin EAn EBn EAp EBm : ℝ) :
    Efin - EAp - EBm - (Efin - EAn - EBn) = -(EAp - EAn - (EBn - EBm)) := by
  ring

/-- Completing the square in u writes the energy as (u + a + rv)²/2 − a²/2 + (b − ra)v + (1 − r²)v²/2. -/
theorem quadratic_energy_completed_square (a b u v r Wq : ℝ) (hr : 0 < r)
    (eWq : Wq = a * u + b * v + u ^ 2 / 2 + r * u * v + v ^ 2 / 2) :
    Wq = (u + a + r * v) ^ 2 / 2 - a ^ 2 / 2 + (b - r * a) * v + (1 - r ^ 2) * v ^ 2 / 2 := by
  subst eWq
  ring

/-- For r² ≠ 1, the energy at the jointly relaxed point v1 = −(b − ra)/(1 − r²), u1 = −a − r·v1 equals −(a² + b² − 2rab)/[2(1 − r²)]. -/
theorem joint_relaxation_energy (a b r v1 u1 Wmin : ℝ) (hr : 0 < r) (hne : 1 - r ^ 2 ≠ 0) (hne1 : 2 * (1 - r ^ 2) ≠ 0)
    (ev1 : v1 = (-(b - r * a)) / (1 - r ^ 2)) (eu1 : u1 = (-a) - r * v1)
    (eWmin : Wmin = a * u1 + b * v1 + u1 ^ 2 / 2 + r * u1 * v1 + v1 ^ 2 / 2) :
    Wmin = (-(a ^ 2 + b ^ 2 - 2 * r * a * b)) / (2 * (1 - r ^ 2)) := by
  subst eWmin eu1 ev1
  field_simp
  ring

/-- For r² ≠ 1, the energy of the second step, which is the joint relaxation energy minus the energy −a²/2 of relaxing u alone, equals −(b − ra)²/[2(1 − r²)]. -/
theorem second_relaxation_step_energy (a b r v1 u1 Wmin : ℝ) (hr : 0 < r) (hne : 1 - r ^ 2 ≠ 0) (hne1 : 2 * (1 - r ^ 2) ≠ 0)
    (ev1 : v1 = (-(b - r * a)) / (1 - r ^ 2)) (eu1 : u1 = (-a) - r * v1)
    (eWmin : Wmin = a * u1 + b * v1 + u1 ^ 2 / 2 + r * u1 * v1 + v1 ^ 2 / 2) :
    Wmin + a ^ 2 / 2 = (-(b - r * a) ^ 2) / (2 * (1 - r ^ 2)) := by
  subst eWmin eu1 ev1
  field_simp
  ring

/-- For r² ≠ 1, the cross term, which is the joint relaxation energy minus the separate relaxation energies −a²/2 and −b²/2, equals [2rab − r²(a² + b²)]/[2(1 − r²)]. -/
theorem relaxation_cross_term (a b r v1 u1 Wmin : ℝ) (hr : 0 < r) (hne : 1 - r ^ 2 ≠ 0) (hne1 : 2 * (1 - r ^ 2) ≠ 0)
    (ev1 : v1 = (-(b - r * a)) / (1 - r ^ 2)) (eu1 : u1 = (-a) - r * v1)
    (eWmin : Wmin = a * u1 + b * v1 + u1 ^ 2 / 2 + r * u1 * v1 + v1 ^ 2 / 2) :
    Wmin + a ^ 2 / 2 + b ^ 2 / 2 = (2 * r * a * b - r ^ 2 * (a ^ 2 + b ^ 2)) / (2 * (1 - r ^ 2)) := by
  subst eWmin eu1 ev1
  field_simp
  ring

/-- The energy at u = −a, v = ra − b, reached by relaxing u and then holding it fixed while v relaxes, minus the energy at v = −b, u = rb − a, reached in the opposite order, equals r²(b² − a²)/2. -/
theorem order_difference_with_first_parameter_held_fixed (a b r : ℝ) (hr : 0 < r) :
    a * (-a) + b * (r * a - b) + (-a) ^ 2 / 2 + r * (-a) * (r * a - b) + (r * a - b) ^ 2 / 2 - (a * (r * b - a) + b * (-b) + (r * b - a) ^ 2 / 2 + r * (r * b - a) * (-b) + (-b) ^ 2 / 2) = r ^ 2 * (b ^ 2 - a ^ 2) / 2 := by
  ring

end PathDependenceOfEnergyDecompositionTerms
